import Mathlib

/-!
# Divide-and-conquer density matrix: orbital occupation and diagonalisation cost

The divide-and-conquer method approximates a density matrix by splitting Nf localised basis functions into disjoint central regions of nc functions. Each region and a buffer of nb functions form a subsystem, whose eigenproblem is solved separately. All subsystems are filled with spin-restricted electrons up to a common Fermi level x. An orbital of energy en has the occupation 2f, where f = 1/(1 + exp((en − x)/sg)) and sg = k_B·T > 0 is the thermal smearing energy.

An eigenproblem of order n is counted as n³ units of cost, so the Nf/nc subsystem diagonalisations cost K = Nf·(nc + nb)³/nc. The buffer size nb is independent of nc and Nf, and all three are treated as positive real numbers.
-/

open Real

namespace DivideAndConquerDensityMatrixOrbital

/-- The derivative of an orbital's occupation 2f with respect to the Fermi level x is (2/sg)·f·(1 − f). -/
theorem occupation_deriv_fermi_level (sg x en : ℝ) (hsg : 0 < sg) :
    deriv (fun x ↦ 2 / (1 + exp ((en - x) / sg))) x = 2 / sg * (1 / (1 + exp ((en - x) / sg))) * (1 - 1 / (1 + exp ((en - x) / sg))) := by
  have hder : HasDerivAt (fun x ↦ 2 / (1 + exp ((en - x) / sg))) _ x :=
    (hasDerivAt_const _ 2).fun_div ((((hasDerivAt_id' _).const_sub en).div_const sg).exp.const_add 1) (by positivity)
  rw [hder.deriv]
  field_simp
  ring

/-- At fixed nb and Nf, the derivative of the diagonalisation cost K with respect to the central-region size nc is Nf·(nc + nb)²·(2·nc − nb)/nc². -/
theorem cost_deriv_central_size (nc nb Nf : ℝ) (hnc : 0 < nc) (hnb : 0 < nb) (hNf : 0 < Nf) :
    deriv (fun nc ↦ Nf * (nc + nb) ^ 3 / nc) nc = Nf * (nc + nb) ^ 2 * (2 * nc - nb) / nc ^ 2 := by
  have hder : HasDerivAt (fun nc ↦ Nf * (nc + nb) ^ 3 / nc) _ nc :=
    ((((hasDerivAt_id' _).add_const nb).fun_pow 3).const_mul Nf).fun_div (hasDerivAt_id' _) (by positivity)
  rw [hder.deriv]
  ring

/-- When the central region is half the size of the buffer, nc = nb/2, the diagonalisation cost K equals (27/4)·Nf·nb². -/
theorem cost_at_central_size_half_buffer (nb Nf : ℝ) (hnb : 0 < nb) (hNf : 0 < Nf) :
    Nf * (nb / 2 + nb) ^ 3 / (nb / 2) = 27 * Nf * nb ^ 2 / 4 := by
  field_simp
  ring

end DivideAndConquerDensityMatrixOrbital
